import Mathlib

/-!
# Quasi-static capacitance of an oxide with responsive border traps

An oxide of thickness t and permittivity ep lies between a semiconductor of capacitance per area cs and a metal gate. It holds N traps per volume and energy, uniform in both, which follow the gate signal and exchange electrons only with the semiconductor. With elementary charge q, put w = q²N, L = √(ep/w) and K = ep/L. Poisson's equation and Gauss's law give the capacitance per area, taken here as a premise:

C = K(cs + K tanh(t/L))/(K + cs tanh(t/L)).

With s = cs/K and y = t/L, the reduced capacitance C/K is cf = (s + tanh y)/(1 + s tanh y). Equivalently, it is (1 − rr·q1)/(1 + rr·q1), where rr = (1 − s)/(1 + s) and q1 = exp(−2y). Its tangent at y = 0 is s + (1 − s²)y, and its thick-oxide plateau is 1.
-/

open Real

namespace QuasiStaticCapacitanceOfAnOxide

/-- At zero oxide thickness, the capacitance formula gives the semiconductor capacitance cs. -/
theorem capacitance_at_zero_thickness_eq_semiconductor_capacitance (cs ep w : ℝ) (hcs : 0 < cs) (hep : 0 < ep) (hw : 0 < w)
    (hne : ep / √(ep / w) + cs * tanh (0 / √(ep / w)) ≠ 0) :
    ep / √(ep / w) * (cs + ep / √(ep / w) * tanh (0 / √(ep / w))) / (ep / √(ep / w) + cs * tanh (0 / √(ep / w))) = cs := by
  simp only [Real.sinh_eq, Real.cosh_eq, Real.tanh_eq_sinh_div_cosh]
  field_simp
  ring

/-- At the same positive reduced thickness y, the reduced capacitances for s and for 1/s have the product 1. -/
theorem reduced_capacitance_inverts_when_s_inverts (s y cf : ℝ) (hs : 0 < s) (hy : 0 < y) (ecf : cf = (s + tanh y) / (1 + s * tanh y)) :
    cf * ((1 / s + tanh y) / (1 + 1 / s * tanh y)) = 1 := by
  subst ecf
  rw [Real.tanh_eq_sinh_div_cosh]
  field_simp

/-- The derivative of the reduced capacitance (1 − rr·q1)/(1 + rr·q1) with respect to q1, taken at the thick-oxide limit q1 = 0, is −2·rr. -/
theorem thick_oxide_correction_coefficient_eq_neg_two_rr (s rr : ℝ) (hs : 0 < s) (hne : 1 + (1 - s) / (1 + s) * 0 ≠ 0)
    (err : rr = (1 - s) / (1 + s)) :
    deriv (fun q1 ↦ (1 - (1 - s) / (1 + s) * q1) / (1 + (1 - s) / (1 + s) * q1)) 0 = (-2) * rr := by
  subst err
  have hder : HasDerivAt (fun q1 ↦ (1 - (1 - s) / (1 + s) * q1) / (1 + (1 - s) / (1 + s) * q1)) _ 0 :=
    (((hasDerivAt_id' _).const_mul ((1 - s) / (1 + s))).const_sub 1).fun_div (((hasDerivAt_id' _).const_mul ((1 - s) / (1 + s))).const_add 1) (by positivity)
  rw [hder.deriv]
  ring

/-- At the reduced thickness y = 1/(1 + s), the initial tangent s + (1 − s²)y takes the plateau value 1. -/
theorem initial_tangent_meets_plateau_at_crossover_thickness (s : ℝ) (hs : 0 < s) :
    s + (1 - s ^ 2) / (1 + s) = 1 := by
  field_simp
  ring

end QuasiStaticCapacitanceOfAnOxide
